import Mathlib

/-!
# Ultraviolet absorbance of phosphine in hydrogen with a temperature gradient

A monochromatic ultraviolet beam crosses a gap filled with phosphine in hydrogen, from a cold window to a hot window. The gas is ideal, with uniform pressure p and phosphine mole fraction x. Phosphine is the sole absorber, its cross-section σ is constant, and scattering is left out. The temperature rises linearly along the beam.

In the first theorem, z is the distance from the cold window, L the path length in the gas, a the cold-side temperature and g the hot-side temperature minus the cold-side temperature. The temperature at z is thus a + g·z/L. The constant s is σxp/k, where k is the Boltzmann constant.

In the second theorem, a is instead the arithmetic mean of the cold-side and hot-side temperatures, and d is the temperature offset from it at two points equally far from the middle of the path.
-/

open Real

namespace UltravioletAbsorbanceOfPhosphineInHydrogen

/-- The derivative of the accumulated absorbance (s·L/g)·ln(1 + g·z/(L·a)) with respect to the distance z is the local absorption coefficient, s divided by the temperature at z. -/
theorem deriv_accumulated_absorbance_eq_absorption_coefficient (z a g L s : ℝ) (hz : 0 < z) (ha : 0 < a) (hg : 0 < g) (hL : 0 < L) (hs : 0 < s) :
    deriv (fun z ↦ s * L / g * log (1 + g * z / (L * a))) z = s / (a + g * z / L) := by
  have hder : HasDerivAt (fun z ↦ s * L / g * log (1 + g * z / (L * a))) _ z :=
    (((((hasDerivAt_id' _).const_mul g).div_const (L * a)).const_add 1).log (by positivity)).const_mul (s * L / g)
  rw [hder.deriv]
  field_simp

/-- The reciprocals of the two temperatures a − d and a + d, equally far below and above the mean temperature a, add up to 2a/(a² − d²). -/
theorem sum_of_reciprocal_temperatures_of_symmetric_pair (a d : ℝ) (ha : 0 < a) (hd : 0 < d) (hne : a - d ≠ 0) (hne1 : a ^ 2 - d ^ 2 ≠ 0) :
    1 / (a - d) + 1 / (a + d) = 2 * a / (a ^ 2 - d ^ 2) := by
  field_simp
  ring

end UltravioletAbsorbanceOfPhosphineInHydrogen
